import Mathlib

/-!
# Currents, carrier profile and voltages in the middle region of an irradiated p-i-n diode

A p⁺-i-n⁺ diode carries steady forward current density Jc. Its middle region, of width Ws, is isothermal, quasi-neutral and at high injection, with constant mobilities ma (electrons) and mb (holes) obeying Einstein's relation. The end regions carry no recombination current. Proton irradiation shortens the carrier lifetime ts.

Here q is the elementary charge, VTs the thermal voltage, ni the intrinsic density, nn the common electron and hole density, dn its derivative with respect to position (anode to cathode), and Es the electric field. Bs (also B) is (ma−mb)/(ma+mb), and Ds = 2·VTs·ma·mb/(ma+mb) is the ambipolar diffusivity.

Position from the centre, in half-widths, is xi; u is the half-width divided by the diffusion length, so u² = Ws²/(4·Ds·ts). The density divided by its mean Jc·ts/(q·Ws) is f(xi) = u·[cosh(u·xi)/sinh(u) − B·sinh(u·xi)/cosh(u)]. A nearly uniform plasma means u² ≪ 1.
-/

open Real

namespace CurrentsCarrierProfileAndVoltagesIn

/-- When the field is the resistive field Jc/(q·(ma+mb)·nn) plus the Dember field −Bs·VTs·dn/nn, the electron and hole drift-diffusion current densities add up to Jc. -/
theorem electron_and_hole_currents_sum_to_total (nn Jc q VTs ma mb dn Bs Es : ℝ) (hnn : 0 < nn) (hJc : 0 < Jc) (hq : 0 < q)
    (hVTs : 0 < VTs) (hma : 0 < ma) (hmb : 0 < mb) (eBs : Bs = (ma - mb) / (ma + mb))
    (eEs : Es = Jc / (q * (ma + mb) * nn) - Bs * VTs * dn / nn) :
    q * ma * (nn * Es + VTs * dn) + q * mb * (nn * Es - VTs * dn) = Jc := by
  subst eEs eBs
  field_simp
  ring

/-- In the resistive plus Dember field, the electron drift-diffusion current density equals (1+Bs)·Jc/2 plus the ambipolar diffusion term q·Ds·dn. -/
theorem electron_current_in_ambipolar_form (nn Jc q VTs ma mb dn Bs Ds Es : ℝ) (hnn : 0 < nn) (hJc : 0 < Jc) (hq : 0 < q)
    (hVTs : 0 < VTs) (hma : 0 < ma) (hmb : 0 < mb) (eBs : Bs = (ma - mb) / (ma + mb))
    (eDs : Ds = 2 * VTs * ma * mb / (ma + mb))
    (eEs : Es = Jc / (q * (ma + mb) * nn) - Bs * VTs * dn / nn) :
    q * ma * (nn * Es + VTs * dn) = (1 + Bs) * Jc / 2 + q * Ds * dn := by
  subst eEs eDs eBs
  field_simp
  ring

/-- In the resistive plus Dember field, the hole drift-diffusion current density equals (1−Bs)·Jc/2 minus the ambipolar diffusion term q·Ds·dn. -/
theorem hole_current_in_ambipolar_form (nn Jc q VTs ma mb dn Bs Ds Es : ℝ) (hnn : 0 < nn) (hJc : 0 < Jc) (hq : 0 < q)
    (hVTs : 0 < VTs) (hma : 0 < ma) (hmb : 0 < mb) (eBs : Bs = (ma - mb) / (ma + mb))
    (eDs : Ds = 2 * VTs * ma * mb / (ma + mb))
    (eEs : Es = Jc / (q * (ma + mb) * nn) - Bs * VTs * dn / nn) :
    q * mb * (nn * Es - VTs * dn) = (1 - Bs) * Jc / 2 - q * Ds * dn := by
  subst eEs eDs eBs
  field_simp
  ring

/-- For positive u and B, the derivative of the normalized density profile f with respect to xi is (1−B)·u² at the cathode edge xi = 1. -/
theorem density_profile_slope_at_cathode_edge (u B : ℝ) (hu : 0 < u) (hB : 0 < B) :
    deriv (fun xi ↦ u * (cosh (u * xi) / sinh u - B * sinh (u * xi) / cosh u)) 1 = (1 - B) * u ^ 2 := by
  have hder : HasDerivAt (fun xi ↦ u * (cosh (u * xi) / sinh u - B * sinh (u * xi) / cosh u)) _ 1 :=
    ((((hasDerivAt_id' _).const_mul u).cosh.div_const (sinh u)).fun_sub ((((hasDerivAt_id' _).const_mul u).sinh.const_mul B).div_const (cosh u))).const_mul u
  rw [hder.deriv]
  field_simp

/-- For positive u and B, the normalized density profile f takes the value u·(1/tanh(u) − B·tanh(u)) at the cathode edge xi = 1. -/
theorem density_profile_value_at_cathode_edge (u B : ℝ) (hu : 0 < u) (hB : 0 < B) :
    u * (cosh (u * 1) / sinh u - B * sinh (u * 1) / cosh u) = u * (1 / tanh u - B * tanh u) := by
  rw [Real.tanh_eq_sinh_div_cosh]
  field_simp

/-- The two expressions for the leading-order resistive drop across a nearly uniform plasma, 2·(1−Bs²)·VTs·u² with u² = Ws²/(4·Ds·ts) and Ws²/((ma+mb)·ts), are equal. -/
theorem leading_resistive_drop_in_terms_of_mobilities (VTs ma mb Ws ts Bs Ds : ℝ) (hVTs : 0 < VTs) (hma : 0 < ma) (hmb : 0 < mb) (hWs : 0 < Ws)
    (hts : 0 < ts) (eBs : Bs = (ma - mb) / (ma + mb))
    (eDs : Ds = 2 * VTs * ma * mb / (ma + mb)) :
    2 * (1 - Bs ^ 2) * VTs * Ws ^ 2 / (4 * Ds * ts) = Ws ^ 2 / ((ma + mb) * ts) := by
  subst eDs eBs
  field_simp
  ring

/-- The leading-order expression 2·VTs·u² for the middle-region voltage, with u² = Ws²/(4·Ds·ts), equals Ws²·(1/ma + 1/mb)/(4·ts). -/
theorem leading_middle_region_voltage_in_terms_of_mobilities (VTs ma mb Ws ts Ds : ℝ) (hVTs : 0 < VTs) (hma : 0 < ma) (hmb : 0 < mb) (hWs : 0 < Ws)
    (hts : 0 < ts) (eDs : Ds = 2 * VTs * ma * mb / (ma + mb)) :
    2 * VTs * Ws ^ 2 / (4 * Ds * ts) = Ws ^ 2 * (1 / ma + 1 / mb) / (4 * ts) := by
  subst eDs
  field_simp
  ring

/-- Take the terminal voltage through order u² to be V = 2·VTs·ln(Jc·ts/(q·Ws·ni)) + (8/3)·VTs·u², with u² = Ws²/(4·Ds·ts). With the current density and all other parameters fixed, −ts·dV/d(ts), its derivative with respect to ln(1/ts), equals −2·VTs·(1 − (4/3)·u²). -/
theorem approximate_terminal_voltage_slope_in_log_inverse_lifetime (Jc q VTs ma mb ni Ws ts Ds : ℝ) (hJc : 0 < Jc) (hq : 0 < q) (hVTs : 0 < VTs)
    (hma : 0 < ma) (hmb : 0 < mb) (hni : 0 < ni) (hWs : 0 < Ws) (hts : 0 < ts)
    (eDs : Ds = 2 * VTs * ma * mb / (ma + mb)) :
    (-ts) * deriv (fun ts ↦ 2 * VTs * log (Jc * ts / (q * Ws * ni)) + 8 / 3 * VTs * Ws ^ 2 / (4 * (2 * VTs * ma * mb / (ma + mb)) * ts)) ts = (-2) * VTs * (1 - 4 / 3 * Ws ^ 2 / (4 * Ds * ts)) := by
  subst eDs
  have hder : HasDerivAt (fun ts ↦ 2 * VTs * log (Jc * ts / (q * Ws * ni)) + 8 / 3 * VTs * Ws ^ 2 / (4 * (2 * VTs * ma * mb / (ma + mb)) * ts)) _ ts :=
    (((((hasDerivAt_id' _).const_mul Jc).div_const (q * Ws * ni)).log (by positivity)).const_mul (2 * VTs)).fun_add ((hasDerivAt_const _ (8 / 3 * VTs * Ws ^ 2)).fun_div ((hasDerivAt_id' _).const_mul (4 * (2 * VTs * ma * mb / (ma + mb)))) (by positivity))
  rw [hder.deriv]
  field_simp
  ring

end CurrentsCarrierProfileAndVoltagesIn
